import Mathlib

/-!
# Heat flow across a bent film: slope at a face and a driven thermal mode

A film of thickness H is bent periodically at angular frequency w. Thermoelastic coupling heats and cools it, and heat flows across the thickness between insulated faces. The coordinate z is measured from the mid-plane, and χ is the thermal diffusivity.

For a prescribed oscillating curvature, the temperature profile is proportional to z − sinh(q·z)/(q·cosh(q·H/2)). There q² = i·w/χ, so q is complex; the theorem on the slope takes q real and positive instead.

For a prescribed oscillating stress, the temperature deviation is a sum of modes sin(p·z). At time t, bn is the coefficient of one such mode, tau = 1/(χ·p²) is its relaxation time, and A·w·sin(w·t) is the thermoelastic source term in its rate equation. The quantities t, w, tau and A are positive.
-/

open Real

namespace HeatFlowAcrossABentFilm

/-- At the face z = H/2, the term sinh(q·z)/(q·cosh(q·H/2)) of the temperature profile has slope 1 with respect to z, for real positive q. -/
theorem sinh_term_slope_at_face_eq_one (q H : ℝ) (hq : 0 < q) (hH : 0 < H) :
    deriv (fun z ↦ sinh (q * z) / (q * cosh (q * H / 2))) (H / 2) = 1 := by
  have hder : HasDerivAt (fun z ↦ sinh (q * z) / (q * cosh (q * H / 2))) _ (H / 2) :=
    ((hasDerivAt_id' _).const_mul q).sinh.div_const (q * cosh (q * H / 2))
  rw [hder.deriv]
  field_simp

/-- The stated oscillating form of the mode coefficient bn satisfies the rate equation of the thermal mode: its time derivative plus bn/tau equals the source term A·w·sin(w·t). -/
theorem oscillating_mode_coefficient_solves_rate_equation (w t tau A bn : ℝ) (hw : 0 < w) (ht : 0 < t) (htau : 0 < tau) (hA : 0 < A)
    (ebn : bn = A * w * (sin (w * t) / tau - w * cos (w * t)) / (1 / tau ^ 2 + w ^ 2)) :
    deriv (fun t ↦ A * w * (sin (w * t) / tau - w * cos (w * t)) / (1 / tau ^ 2 + w ^ 2)) t + bn / tau = A * w * sin (w * t) := by
  subst ebn
  have hder : HasDerivAt (fun t ↦ A * w * (sin (w * t) / tau - w * cos (w * t)) / (1 / tau ^ 2 + w ^ 2)) _ t :=
    (((((hasDerivAt_id' _).const_mul w).sin.div_const tau).fun_sub (((hasDerivAt_id' _).const_mul w).cos.const_mul w)).const_mul (A * w)).div_const (1 / tau ^ 2 + w ^ 2)
  rw [hder.deriv]
  field_simp
  ring

end HeatFlowAcrossABentFilm
